import Mathlib

/-!
# Damage scale and gradient correction for forward recoils in an implanted film

An ion implant displaces atoms in a film 0 < x < 2a, with depth x. The film consists of two layers of thickness a, above a third. The number of displacements per unit volume is linear, N(x) = Nn + G·(x − 2a), with value Nn at the film's lower boundary and gradient G. A displaced atom shifts by +a with probability p1 and otherwise keeps its depth. The backward probability is 0, so the mean shift is δ = a·(p1 − 0) and the mean square shift is M = a²·(p1 + 0).

The net recoil dose leaving the film is the drift term Nn·δ minus the gradient term M·G/2. The damage scale Lf is the reciprocal of the logarithmic derivative (d(N·M)/dx)/(N·M) at x = 2a. The quantities a, Nn, G and p1 are positive, and denominators are assumed nonzero.
-/

open Real

namespace DamageScaleAndGradientCorrectionFor

/-- For the linear damage profile, the damage scale Lf equals Nn/G, the displacement density at the film's lower boundary divided by its gradient. -/
theorem damage_scale_eq_density_div_gradient (a Nn G p1 Lf : ℝ) (ha : 0 < a) (hNn : 0 < Nn) (hG : 0 < G) (hp1 : 0 < p1)
    (hne : deriv (fun x ↦ (Nn + G * (x - 2 * a)) * a ^ 2 * p1) (2 * a) / ((Nn + G * (2 * a - 2 * a)) * a ^ 2 * p1) ≠ 0)
    (hne1 : (Nn + G * (2 * a - 2 * a)) * a ^ 2 * p1 ≠ 0)
    (eLf : Lf = 1 / (deriv (fun x ↦ (Nn + G * (x - 2 * a)) * a ^ 2 * p1) (2 * a) / ((Nn + G * (2 * a - 2 * a)) * a ^ 2 * p1))) :
    Lf = Nn / G := by
  subst eLf
  have hder : HasDerivAt (fun x ↦ (Nn + G * (x - 2 * a)) * a ^ 2 * p1) _ (2 * a) :=
    (((((hasDerivAt_id' _).sub_const (2 * a)).const_mul G).const_add Nn).mul_const (a ^ 2)).mul_const p1
  rw [hder.deriv]
  field_simp
  ring

/-- Without backward shifts, the ratio M/(2·δ·Lf) of the gradient term to the drift term equals a/(2·Lf), for any positive forward probability p1. -/
theorem gradient_to_drift_ratio_without_backward_shifts (a Nn G p1 Lf : ℝ) (ha : 0 < a) (hNn : 0 < Nn) (hG : 0 < G) (hp1 : 0 < p1)
    (hne : deriv (fun x ↦ (Nn + G * (x - 2 * a)) * a ^ 2 * p1) (2 * a) / ((Nn + G * (2 * a - 2 * a)) * a ^ 2 * p1) ≠ 0)
    (hne1 : (Nn + G * (2 * a - 2 * a)) * a ^ 2 * p1 ≠ 0)
    (hne2 : 2 * a * (p1 - 0) * (1 / (deriv (fun x ↦ (Nn + G * (x - 2 * a)) * a ^ 2 * p1) (2 * a) / ((Nn + G * (2 * a - 2 * a)) * a ^ 2 * p1))) ≠ 0)
    (hne3 : 2 * Lf ≠ 0)
    (eLf : Lf = 1 / (deriv (fun x ↦ (Nn + G * (x - 2 * a)) * a ^ 2 * p1) (2 * a) / ((Nn + G * (2 * a - 2 * a)) * a ^ 2 * p1))) :
    a ^ 2 * (p1 + 0) / (2 * a * (p1 - 0) * (1 / (deriv (fun x ↦ (Nn + G * (x - 2 * a)) * a ^ 2 * p1) (2 * a) / ((Nn + G * (2 * a - 2 * a)) * a ^ 2 * p1)))) = a / (2 * Lf) := by
  subst eLf
  have hder : HasDerivAt (fun x ↦ (Nn + G * (x - 2 * a)) * a ^ 2 * p1) _ (2 * a) :=
    (((((hasDerivAt_id' _).sub_const (2 * a)).const_mul G).const_add Nn).mul_const (a ^ 2)).mul_const p1
  rw [hder.deriv]
  grind

end DamageScaleAndGradientCorrectionFor
